import Mathlib

/-!
# Delayed charge from traps in a pixel: three derivatives

Traps in a pixel are filled at time t = 0. Each emits its electron at the constant rate 1/tau, where tau is the lifetime, and is never refilled, so it is still filled at time t with probability exp(−t/tau). Electrons emitted between t₁ and t₂ (0 < t₁ < t₂) are counted in a later reading. This delayed fraction, f = exp(−t₁/tau) − exp(−t₂/tau), is largest at the lifetime τ* = (t₂ − t₁)/ln(t₂/t₁), where it has the height f*.

The variable d = t₂/t₁ − 1 is the window length divided by t₁; in terms of it, ln f* = ln d − (1 + d) ln(1 + d)/d. The variable x = ln(tau/τ*) is the logarithmic lifetime, and ta is an end point of the window in units of τ*, either t₁/τ* or t₂/τ*. The theorems compute derivatives of these expressions, which are taken as given.
-/

open Real

namespace DelayedChargeFromTrapsInA

/-- The probability exp(−t/tau) that a trap is still filled has a time derivative equal to minus that probability divided by the lifetime tau, for positive t and tau. -/
theorem survival_probability_satisfies_rate_equation (t tau : ℝ) (ht : 0 < t) (htau : 0 < tau) :
    deriv (fun t ↦ exp ((-t) / tau)) t = (-exp ((-t) / tau)) / tau := by
  have hder : HasDerivAt (fun t ↦ exp ((-t) / tau)) _ t :=
    ((hasDerivAt_id' _).fun_neg.div_const tau).exp
  rw [hder.deriv]
  ring

/-- For d > 0, the expression ln d − (1 + d) ln(1 + d)/d for the logarithm of the largest delayed fraction has the derivative ln(1 + d)/d² with respect to d. -/
theorem deriv_log_peak_height_wrt_relative_window_length (d : ℝ) (hd : 0 < d) :
    deriv (fun d ↦ log d - (1 + d) * log (1 + d) / d) d = log (1 + d) / d ^ 2 := by
  have hder : HasDerivAt (fun d ↦ log d - (1 + d) * log (1 + d) / d) _ d :=
    ((hasDerivAt_id' _).log (by positivity)).fun_sub ((((hasDerivAt_id' _).const_add 1).fun_mul (((hasDerivAt_id' _).const_add 1).log (by positivity))).fun_div (hasDerivAt_id' _) (by positivity))
  rw [hder.deriv]
  field_simp
  ring

/-- With u = ta·exp(−x) and ta > 0, the probability exp(−u) that a trap is still filled at an end point of the window has the derivative u·exp(−u) with respect to the logarithmic lifetime x. -/
theorem deriv_survival_probability_wrt_log_lifetime (ta x : ℝ) (hta : 0 < ta) :
    deriv (fun x ↦ exp ((-ta) * exp (-x))) x = ta * exp (-x) * exp ((-ta) * exp (-x)) := by
  have hder : HasDerivAt (fun x ↦ exp ((-ta) * exp (-x))) _ x :=
    ((hasDerivAt_id' _).fun_neg.exp.const_mul (-ta)).exp
  rw [hder.deriv]
  ring

end DelayedChargeFromTrapsInA
